import Mathlib

/-!
# Field acceleration and curvature of multiphonon capture

In multiphonon capture a carrier passes from a transistor channel (state 1) to a dielectric trap (state 2). The states' energies U1, U2 are equally curved parabolas in a classical, thermalised coordinate z, with minima at 0 and 1. Es is the relaxation energy, Dv the second minimum's height above the first, zx the crossing coordinate. Capture and emission times τc, τe equal τ₀·exp(barrier/th), with th = kT and field-independent τ₀. A uniform field f > 0 gives the offset Df = Ds − a·f, where Ds is the zero-field offset and a is elementary charge times trap depth. Lcap = ln(τc/τ₀) has values L1, L2 at fields f1, f1 + dl. Gcap = −d(ln τc)/df is the field acceleration, Gem = d(ln τe)/df the emission slope, Ks = d²(ln τc)/df² the curvature. Es2, Ds2 replace Es, Ds under a rescaling with parameter sc.
-/

open Real

namespace FieldAccelerationAndCurvatureOfMultiphonon

/-- The gap U2 − U1 between the two parabolas is linear in the coordinate z and equals Es + Dv − 2·Es·z. -/
theorem energy_gap_linear_in_coordinate (z Dv Es U1 U2 : ℝ) (hEs : 0 < Es) (eU1 : U1 = Es * z ^ 2)
    (eU2 : U2 = Dv + Es * (z - 1) ^ 2) :
    U2 - U1 = Es + Dv - 2 * Es * z := by
  subst eU2 eU1
  ring

/-- The two states have equal energy at zx = (1 + Dv/Es)/2. -/
theorem parabolas_meet_at_crossing_point (Dv Es zx : ℝ) (hEs : 0 < Es) (ezx : zx = (1 + Dv / Es) / 2) :
    Dv + Es * (zx - 1) ^ 2 = Es * zx ^ 2 := by
  subst ezx
  field_simp
  ring

/-- The capture barrier, the height of the crossing above the first minimum, is (Es + Dv)²/(4·Es). -/
theorem capture_barrier_formula (Dv Es zx : ℝ) (hEs : 0 < Es) (ezx : zx = (1 + Dv / Es) / 2) :
    Es * zx ^ 2 = (Es + Dv) ^ 2 / (4 * Es) := by
  subst ezx
  field_simp
  ring

/-- The emission barrier, the height of the crossing above the second minimum, is (Es − Dv)²/(4·Es). -/
theorem emission_barrier_formula (Dv Es zx : ℝ) (hEs : 0 < Es) (ezx : zx = (1 + Dv / Es) / 2) :
    Dv + Es * (zx - 1) ^ 2 - Dv = (Es - Dv) ^ 2 / (4 * Es) := by
  subst ezx
  field_simp
  ring

/-- The derivative of the capture barrier with respect to the level offset Dv equals the crossing coordinate zx. -/
theorem capture_barrier_offset_derivative_eq_crossing_point (Dv Es zx : ℝ) (hEs : 0 < Es) (ezx : zx = (1 + Dv / Es) / 2) :
    deriv (fun Dv ↦ (Es + Dv) ^ 2 / (4 * Es)) Dv = zx := by
  subst ezx
  have hder : HasDerivAt (fun Dv ↦ (Es + Dv) ^ 2 / (4 * Es)) _ Dv :=
    (((hasDerivAt_id' _).const_add Es).fun_pow 2).div_const (4 * Es)
  rw [hder.deriv]
  field_simp
  ring

/-- The field derivative of the capture barrier divided by kT is −Gcap, where Gcap = a/(2·th)·(1 + Df/Es). -/
theorem capture_exponent_field_derivative_eq_neg_acceleration (Ds Es th a f Df Gcap : ℝ) (hEs : 0 < Es) (hth : 0 < th) (ha : 0 < a) (hf : 0 < f)
    (eDf : Df = Ds - a * f) (eGcap : Gcap = a / (2 * th) * (1 + Df / Es)) :
    deriv (fun f ↦ (Es + (Ds - a * f)) ^ 2 / (4 * Es * th)) f = -Gcap := by
  subst eGcap eDf
  have hder : HasDerivAt (fun f ↦ (Es + (Ds - a * f)) ^ 2 / (4 * Es * th)) _ f :=
    (((((hasDerivAt_id' _).const_mul a).const_sub Ds).const_add Es).fun_pow 2).div_const (4 * Es * th)
  rw [hder.deriv]
  field_simp
  ring

/-- The capture barrier divided by kT is the parabola Lcap = (Ks/2)·(F* − f)² in the field, with curvature Ks = a²/(2·Es·th) and vertex at F* = (Ds + Es)/a. -/
theorem capture_exponent_is_parabola_in_field (Ds Es th a f Ks Df Lcap : ℝ) (hEs : 0 < Es) (hth : 0 < th) (ha : 0 < a) (hf : 0 < f)
    (eKs : Ks = a ^ 2 / (2 * Es * th)) (eDf : Df = Ds - a * f)
    (eLcap : Lcap = (Es + Df) ^ 2 / (4 * Es * th)) :
    Lcap = Ks / 2 * ((Ds + Es) / a - f) ^ 2 := by
  subst eLcap eDf eKs
  field_simp
  ring

/-- The field acceleration is linear in the field: Gcap = Ks·(F* − f), with F* = (Ds + Es)/a. -/
theorem field_acceleration_linear_in_field (Ds Es th a f Df Gcap Ks : ℝ) (hEs : 0 < Es) (hth : 0 < th) (ha : 0 < a) (hf : 0 < f)
    (eDf : Df = Ds - a * f) (eGcap : Gcap = a / (2 * th) * (1 + Df / Es))
    (eKs : Ks = a ^ 2 / (2 * Es * th)) :
    Gcap = Ks * ((Ds + Es) / a - f) := by
  subst eKs eGcap eDf
  field_simp
  ring

/-- The field derivative of the emission barrier divided by kT is Gem = a/(2·th)·(1 − Df/Es). -/
theorem emission_exponent_field_derivative_eq_emission_slope (Ds Es th a f Df Gem : ℝ) (hEs : 0 < Es) (hth : 0 < th) (ha : 0 < a) (hf : 0 < f)
    (eDf : Df = Ds - a * f) (eGem : Gem = a / (2 * th) * (1 - Df / Es)) :
    deriv (fun f ↦ (Es - (Ds - a * f)) ^ 2 / (4 * Es * th)) f = Gem := by
  subst eGem eDf
  have hder : HasDerivAt (fun f ↦ (Es - (Ds - a * f)) ^ 2 / (4 * Es * th)) _ f :=
    (((((hasDerivAt_id' _).const_mul a).const_sub Ds).const_sub Es).fun_pow 2).div_const (4 * Es * th)
  rw [hder.deriv]
  field_simp
  ring

/-- The level offset at a given field equals the relaxation energy times (Gcap − Gem)/(Gcap + Gem), where the sum of the slopes is nonzero. -/
theorem offset_from_capture_and_emission_slopes (Ds Es th a f Df Gcap Gem : ℝ) (hEs : 0 < Es) (hth : 0 < th) (ha : 0 < a) (hf : 0 < f)
    (hne : Gcap + Gem ≠ 0) (eDf : Df = Ds - a * f)
    (eGcap : Gcap = a / (2 * th) * (1 + Df / Es)) (eGem : Gem = a / (2 * th) * (1 - Df / Es)) :
    Es * (Gcap - Gem) / (Gcap + Gem) = Df := by
  subst eGem eGcap eDf
  grind

/-- Multiplying a and Es + Ds by sc > 0 and the relaxation energy Es by sc² leaves the capture barrier divided by kT unchanged at the same field. -/
theorem capture_exponent_invariant_under_trap_rescaling (Ds Es th a f sc Es2 Ds2 Df Lcap : ℝ) (hEs : 0 < Es) (hth : 0 < th) (ha : 0 < a)
    (hf : 0 < f) (hsc : 0 < sc) (eEs2 : Es2 = sc ^ 2 * Es)
    (eDs2 : Ds2 = sc * (Es + Ds) - Es2) (eDf : Df = Ds - a * f)
    (eLcap : Lcap = (Es + Df) ^ 2 / (4 * Es * th)) :
    (Es2 + Ds2 - sc * a * f) ^ 2 / (4 * Es2 * th) = Lcap := by
  subst eLcap eDf eDs2 eEs2
  field_simp
  ring

/-- The drop L1 − L2 in the logarithm of the capture time from field f1 to f1 + dl equals the field acceleration at the midpoint f1 + dl/2 times the step dl. -/
theorem log_acceleration_factor_eq_midpoint_acceleration_times_step (Ds Es th a f1 dl L1 L2 : ℝ) (hEs : 0 < Es) (hth : 0 < th) (ha : 0 < a) (hf1 : 0 < f1)
    (hdl : 0 < dl) (eL1 : L1 = (Es + (Ds - a * f1)) ^ 2 / (4 * Es * th))
    (eL2 : L2 = (Es + (Ds - a * (f1 + dl))) ^ 2 / (4 * Es * th)) :
    L1 - L2 = a / (2 * th) * (1 + (Ds - a * (f1 + dl / 2)) / Es) * dl := by
  subst eL2 eL1
  field_simp
  ring

end FieldAccelerationAndCurvatureOfMultiphonon
